import Mathlib

/-!
# The error of assigning carriers by eigenvalue index in a two-band model with crossing bands

A model crystal has bands ±(d/2 + x), with x spread uniformly at density of states gs (spin included), and holds Ns electron–hole pairs. A totally symmetric displacement q costs elastic energy Ks·q²/2 and sets the signed gap d = Es − Ds·q. Ks is the stiffness, Es the undisplaced gap, and Ds the gap decrease per unit displacement. For d < 0 the bands cross. Nothing couples them, so each band's population is conserved, and the correct equilibrium displacement is Ds·Ns/Ks. The theorems concern a wrong assignment, by index: Ns electrons go into the upper eigenvalues and Ns holes into the lower, regardless of band. Its formulas apply at zero temperature for −Ns/gs ≤ d ≤ 0. Energies and counts are per cell; gs, Ns, Ks, Ds and Es are positive.
-/

open Real

namespace TheErrorOfAssigningCarriersBy

/-- In the wrong assignment by index, with a = −d/2, the energy −gs·a² of the filled lower levels and the cost gs·(a² + (Ns/gs − a)²) of creating the pairs add up to Ns·d + Ns²/gs + gs·d²/4. -/
theorem index_assignment_electronic_energy (gs Ns d : ℝ) (hgs : 0 < gs) (hNs : 0 < Ns) :
    (-gs) * ((-d) / 2) ^ 2 + gs * (((-d) / 2) ^ 2 + (Ns / gs - (-d) / 2) ^ 2) = Ns * d + Ns ^ 2 / gs + gs * d ^ 2 / 4 := by
  field_simp
  ring

/-- Minus the q-derivative of the energy in the wrong assignment by index, Ks·q²/2 + Ns·d + Ns²/gs + gs·d²/4 with d = Es − Ds·q, is the force −Ks·q + Ds·(Ns + gs·d/2). -/
theorem index_assignment_force (gs Ns Ks Ds Es q : ℝ) (hgs : 0 < gs) (hNs : 0 < Ns) (hKs : 0 < Ks) (hDs : 0 < Ds)
    (hEs : 0 < Es) :
    -deriv (fun q ↦ Ks * q ^ 2 / 2 + Ns * (Es - Ds * q) + Ns ^ 2 / gs + gs * (Es - Ds * q) ^ 2 / 4) q = (-Ks) * q + Ds * (Ns + gs * (Es - Ds * q) / 2) := by
  have hder : HasDerivAt (fun q ↦ Ks * q ^ 2 / 2 + Ns * (Es - Ds * q) + Ns ^ 2 / gs + gs * (Es - Ds * q) ^ 2 / 4) _ q :=
    ((((((hasDerivAt_id' _).fun_pow 2).const_mul Ks).div_const 2).fun_add ((((hasDerivAt_id' _).const_mul Ds).const_sub Es).const_mul Ns)).add_const (Ns ^ 2 / gs)).fun_add ((((((hasDerivAt_id' _).const_mul Ds).const_sub Es).fun_pow 2).const_mul gs).div_const 4)
  rw [hder.deriv]
  ring

/-- The displacement Q_idx = Ds·(Ns + gs·Es/2)/(Ks + gs·Ds²/2) of the wrong assignment and the correct one Q* = Ds·Ns/Ks satisfy 1 − Q_idx/Q* = λ/(1 + λ)·(1 − N×/Ns). Here λ = gs·Ds²/(2·Ks), and N× = Ks·Es/Ds² is the pair number at which the gap closes at Q*. -/
theorem index_assignment_relative_displacement_error (gs Ns Ks Ds Es : ℝ) (hgs : 0 < gs) (hNs : 0 < Ns) (hKs : 0 < Ks) (hDs : 0 < Ds)
    (hEs : 0 < Es) :
    1 - Ds * (Ns + gs * Es / 2) / (Ks + gs * Ds ^ 2 / 2) / (Ds * Ns / Ks) = gs * Ds ^ 2 / (2 * Ks) / (1 + gs * Ds ^ 2 / (2 * Ks)) * (1 - Ks * Es / (Ds ^ 2 * Ns)) := by
  field_simp
  ring

end TheErrorOfAssigningCarriersBy
